import Mathlib

/-!
# Wilson plot with a Gaussian window: the overall displacement parameter

In a Wilson plot, the logarithm of the mean X-ray intensity, normalized by the scattering of atoms at rest, is plotted against s² = (sin θ/λ)². All atoms share one isotropic displacement parameter B, written Bs, which damps the intensity by exp(−Bs·q²/2). Here q = 2s is the length of the reciprocal-lattice vector. Intensities are averaged with a Gaussian window in reciprocal space of width sg, centred at distance q0 from the origin. Along the ray through its centre, the window is exp(−(q − q0)²/(2·sg²)). The quantities q, q0, sg and Bs are positive, and gs = 1 + Bs·sg². When the Patterson origin peak is resolved, the logarithm of the window mean is a straight line in (q0/2)² with slope m = −2·Bs/gs. This slope is taken as given.
-/

open Real

namespace WilsonPlotWithAGaussianWindow

/-- Along the ray through the window centre, the negated exponents of the window and of the displacement factor add up to gs·(q − q0/gs)²/(2·sg²) + Bs·q0²/(2·gs). This is the negated exponent of a Gaussian with centre q0/gs, width sg/√gs and height exp(−Bs·q0²/(2·gs)). -/
theorem window_times_displacement_factor_completed_square (q q0 sg Bs gs : ℝ) (hq : 0 < q) (hq0 : 0 < q0) (hsg : 0 < sg) (hBs : 0 < Bs)
    (egs : gs = 1 + Bs * sg ^ 2) :
    (q - q0) ^ 2 / (2 * sg ^ 2) + Bs * q ^ 2 / 2 = gs * (q - q0 / gs) ^ 2 / (2 * sg ^ 2) + Bs * q0 ^ 2 / (2 * gs) := by
  subst egs
  field_simp
  ring

/-- With the slope m = −2·Bs/gs of the Wilson plot at finite window width, the expression −m/(2 + m·sg²) equals the displacement parameter Bs, provided its denominator is nonzero. -/
theorem displacement_parameter_from_wilson_slope (sg Bs gs : ℝ) (hsg : 0 < sg) (hBs : 0 < Bs) (hne : 2 - 2 * Bs * sg ^ 2 / gs ≠ 0)
    (egs : gs = 1 + Bs * sg ^ 2) :
    2 * Bs / gs / (2 - 2 * Bs * sg ^ 2 / gs) = Bs := by
  subst egs
  field_simp
  ring

end WilsonPlotWithAGaussianWindow
